import Mathlib

/-!
# Equalisation of a precharged bitline pair

Two bitlines, each a single node with constant capacitance Cb to ground, are connected from time zero to a constant supply voltage Vs, each through a resistance Rs. An equaliser of resistance Rq joins them. There is no capacitance between the lines, and no other current flows into or out of them.

At time t the line voltages are Va and Vb, measured from ground. Dt = Va − Vb is their difference and St = Vs − (Va + Vb)/2 is the mean shortfall from the supply; Da and Sa are the values of these two at time zero. The decay rate of the difference is k = (1/Rs + 2/Rq)/Cb. The prescribed residual difference is db, and teq is the time at which the difference has fallen from Da to db with the equaliser in place.
-/

open Real

namespace EqualisationOfAPrechargedBitlinePair

/-- With exponentially decaying difference and mean shortfall, the voltage Va = Vs − St + Dt/2 satisfies the current balance of the first line. Its capacitance times the rate of change of its voltage equals the sum of the currents arriving from the supply and through the equaliser. -/
theorem first_bitline_voltage_satisfies_current_balance (t Cb Rs Rq Da Sa Vs k Dt St Va Vb : ℝ) (ht : 0 < t) (hCb : 0 < Cb) (hRs : 0 < Rs)
    (hRq : 0 < Rq) (hDa : 0 < Da) (hSa : 0 < Sa) (hVs : 0 < Vs)
    (ek : k = (1 / Rs + 2 / Rq) / Cb) (eDt : Dt = Da * exp ((-k) * t))
    (eSt : St = Sa * exp ((-t) / (Rs * Cb))) (eVa : Va = Vs - St + Dt / 2)
    (eVb : Vb = Vs - St - Dt / 2) :
    Cb * deriv (fun t ↦ Vs - Sa * exp ((-t) / (Rs * Cb)) + Da * exp ((-((1 / Rs + 2 / Rq) / Cb)) * t) / 2) t = (Vs - Va) / Rs + (Vb - Va) / Rq := by
  subst eVb eVa eSt eDt ek
  have hder : HasDerivAt (fun t ↦ Vs - Sa * exp ((-t) / (Rs * Cb)) + Da * exp ((-((1 / Rs + 2 / Rq) / Cb)) * t) / 2) _ t :=
    ((((hasDerivAt_id' _).fun_neg.div_const (Rs * Cb)).exp.const_mul Sa).const_sub Vs).fun_add ((((hasDerivAt_id' _).const_mul (-((1 / Rs + 2 / Rq) / Cb))).exp.const_mul Da).div_const 2)
  rw [hder.deriv]
  field_simp
  ring

/-- With the same difference and mean shortfall, the voltage Vb = Vs − St − Dt/2 satisfies the corresponding current balance of the second line. -/
theorem second_bitline_voltage_satisfies_current_balance (t Cb Rs Rq Da Sa Vs k Dt St Va Vb : ℝ) (ht : 0 < t) (hCb : 0 < Cb) (hRs : 0 < Rs)
    (hRq : 0 < Rq) (hDa : 0 < Da) (hSa : 0 < Sa) (hVs : 0 < Vs)
    (ek : k = (1 / Rs + 2 / Rq) / Cb) (eDt : Dt = Da * exp ((-k) * t))
    (eSt : St = Sa * exp ((-t) / (Rs * Cb))) (eVa : Va = Vs - St + Dt / 2)
    (eVb : Vb = Vs - St - Dt / 2) :
    Cb * deriv (fun t ↦ Vs - Sa * exp ((-t) / (Rs * Cb)) - Da * exp ((-((1 / Rs + 2 / Rq) / Cb)) * t) / 2) t = (Vs - Vb) / Rs + (Va - Vb) / Rq := by
  subst eVb eVa eSt eDt ek
  have hder : HasDerivAt (fun t ↦ Vs - Sa * exp ((-t) / (Rs * Cb)) - Da * exp ((-((1 / Rs + 2 / Rq) / Cb)) * t) / 2) _ t :=
    ((((hasDerivAt_id' _).fun_neg.div_const (Rs * Cb)).exp.const_mul Sa).const_sub Vs).fun_sub ((((hasDerivAt_id' _).const_mul (-((1 / Rs + 2 / Rq) / Cb))).exp.const_mul Da).div_const 2)
  rw [hder.deriv]
  field_simp
  ring

/-- The equalisation time without an equaliser, Rs·Cb·ln(Da/db), is 1 + 2·Rs/Rq times the equalisation time teq with one. -/
theorem equalisation_time_ratio_without_to_with_equaliser (Cb Rs Rq Da db teq : ℝ) (hCb : 0 < Cb) (hRs : 0 < Rs) (hRq : 0 < Rq) (hDa : 0 < Da)
    (hdb : 0 < db) (hne : teq ≠ 0) (eteq : teq = Cb * log (Da / db) / (1 / Rs + 2 / Rq)) :
    Rs * Cb * log (Da / db) / teq = 1 + 2 * Rs / Rq := by
  subst eteq
  grind

end EqualisationOfAPrechargedBitlinePair
